import Mathlib

/-!
# A conducting hemisphere in a gate oxide: surface field and potential in the gate plane

A copper hemisphere of radius s stands on the silicon–oxide interface z = 0 and projects into a uniform, charge-free oxide. The gate is the plane z = d, so d is the oxide thickness. Silicon and particle are ideal conductors at potential 0, the gate is held at −V, and the field far from the particle is E₀ = V/d along +z. A point has distance r from the hemisphere's centre, polar angle th from the z axis, and distance rho from that axis.

With the gate moved to infinity at fixed E₀, the potential is φ₀ = −E₀ (r − s³/r²) cos th. This form is taken as given, and both theorems are written with E₀ divided out. The radial field is −∂φ₀/∂r. In the plane z = d, r = √(rho² + d²) and cos th = d/r.
-/

open Real

namespace AConductingHemisphereInAGate

/-- For s > 0 and th > 0, the derivative of −φ₀/E₀ = (r − s³/r²) cos th with respect to r, at r = s, is 3 cos th. That is, the radial field of φ₀ on the hemisphere's surface is 3E₀ cos th. -/
theorem radial_field_on_hemisphere_eq_three_cos (s th : ℝ) (hs : 0 < s) (hth : 0 < th) :
    deriv (fun r ↦ (r - s ^ 3 / r ^ 2) * cos th) s = 3 * cos th := by
  have hder : HasDerivAt (fun r ↦ (r - s ^ 3 / r ^ 2) * cos th) _ s :=
    ((hasDerivAt_id' _).fun_sub ((hasDerivAt_const _ (s ^ 3)).fun_div ((hasDerivAt_id' _).fun_pow 2) (by positivity))).mul_const (cos th)
  rw [hder.deriv]
  field_simp
  ring

/-- For positive s, d and rho, the value of φ₀/E₀ in the gate plane z = d is the uniform-field value −d plus the dipole term s³d/(rho² + d²)^(3/2). -/
theorem potential_in_gate_plane_eq_uniform_plus_dipole_term (s d rho : ℝ) (hs : 0 < s) (hd : 0 < d) (hrho : 0 < rho) :
    (-(√(rho ^ 2 + d ^ 2) - s ^ 3 / (√(rho ^ 2 + d ^ 2)) ^ 2)) * d / √(rho ^ 2 + d ^ 2) = (-d) + s ^ 3 * d / (√(rho ^ 2 + d ^ 2)) ^ 3 := by
  field_simp
  ring

end AConductingHemisphereInAGate
